import Mathlib

/-!
# Two algebraic identities for tunnelling through a ferromagnetic barrier

Independent electrons of the same mass in all layers tunnel without scattering between two nonmagnetic metals through a ferromagnetic insulator of thickness d.

For a flat barrier, p1 and p2 are the wave numbers normal to the layers in the two metals, and Kb is the decay constant inside the barrier. The transmission probability is 4·p1·p2·Kb² / [Kb²(p1 + p2)² + N·sinh²(Kb·d)], where N = Kb²(p1 + p2)² + (Kb² − p1·p2)².

For a linearly sloping barrier, ga and gb are the spin-averaged barrier heights above the Fermi level at the two interfaces. In the WKB approximation, with a small uniform exchange splitting, this barrier gives the same leading-order spin polarisation as a flat one of effective height (√ga + √gb)²/4.

The transmission formula and the effective height are taken as given; the theorems prove algebraic rewritings of N and of that height.
-/

open Real

namespace TwoAlgebraicIdentitiesForTunnellingThrough

/-- For positive wave numbers p1, p2 and a positive decay constant Kb, the coefficient N = Kb²(p1 + p2)² + (Kb² − p1·p2)² equals the product (Kb² + p1²)(Kb² + p2²). -/
theorem transmission_sinh_sq_coefficient_factorises (p1 p2 Kb : ℝ) (hp1 : 0 < p1) (hp2 : 0 < p2) (hKb : 0 < Kb) :
    Kb ^ 2 * (p1 + p2) ^ 2 + (Kb ^ 2 - p1 * p2) ^ 2 = (Kb ^ 2 + p1 ^ 2) * (Kb ^ 2 + p2 ^ 2) := by
  ring

/-- For positive interface barrier heights ga and gb, the effective height (√ga + √gb)²/4 equals the average height (ga + gb)/2 minus (√gb − √ga)²/4. -/
theorem effective_barrier_height_eq_average_sub_square (ga gb : ℝ) (hga : 0 < ga) (hgb : 0 < gb) :
    (√ga + √gb) ^ 2 / 4 = (ga + gb) / 2 - (√gb - √ga) ^ 2 / 4 := by
  grind

end TwoAlgebraicIdentitiesForTunnellingThrough
